import Mathlib

/-!
# Undamped precessional switching of a magnetic layer with residual perpendicular anisotropy

A single-domain layer precesses without damping in a bias field H>0 along x and a constant perpendicular anisotropy field Hₚ along z. Its unit magnetization is (mx, my, mz). kap is κ=Hₚ/(2H); q and kb also denote κ, taken positive. tau is the reduced time τ=γμ₀Ht (γ: magnitude of the gyromagnetic ratio). fx, fy, fz are the Landau–Lifshitz rates dmx/dτ=−2κ·my·mz, dmy/dτ=−mz(1−2κ·mx), dmz/dτ=my. The energy density in units of μ₀MₛH (Mₛ: magnetization magnitude) is u=−mx−κ·mz².

The orbit from the pole mz=1 is parametrized by the polar angle θ (th), with Dq=dθ/dτ=√(1−κ²sin²θ); its components are mx=κsin²θ, my=py=−Dq·sinθ and mz=pz=cosθ. sy is my on this orbit for |κ|=1.

A tilted start is the resting state (s, 0, c), where sv is s=H/H₀, c=√(1−s²), and H₀>H is the anisotropy field at rest.
-/

open Real

namespace UndampedPrecessionalSwitchingOfAMagnetic

/-- Under the equations of motion, the contributions of mx and mz to the rate of change of the reduced energy cancel: (∂u/∂mx)·dmx/dτ = −(∂u/∂mz)·dmz/dτ. -/
theorem energy_rate_terms_cancel (mx my mz kap fx fz : ℝ) (efx : fx = (-2) * kap * my * mz) (efz : fz = my) :
    deriv (fun mx ↦ (-mx) - kap * mz ^ 2) mx * fx = (-deriv (fun mz ↦ (-mx) - kap * mz ^ 2) mz) * fz := by
  subst efz efx
  have hder1 : HasDerivAt (fun mx ↦ (-mx) - kap * mz ^ 2) _ mx :=
    (hasDerivAt_id' _).fun_neg.sub_const (kap * mz ^ 2)
  have hder2 : HasDerivAt (fun mz ↦ (-mx) - kap * mz ^ 2) _ mz :=
    (((hasDerivAt_id' _).fun_pow 2).const_mul kap).const_sub (-mx)
  rw [hder1.deriv, hder2.deriv]
  ring

/-- The Landau–Lifshitz rate of change is perpendicular to the magnetization: mx·dmx/dτ + my·dmy/dτ = −mz·dmz/dτ. -/
theorem rate_perpendicular_to_magnetization (mx my mz kap fx fy fz : ℝ) (efx : fx = (-2) * kap * my * mz)
    (efy : fy = (-mz) * (1 - 2 * kap * mx)) (efz : fz = my) :
    mx * fx + my * fy = (-mz) * fz := by
  subst efz efy efx
  ring

/-- Where mx = κ(1 − mz²), the reduced energy equals −κ, its value at the pole. -/
theorem orbit_energy_eq_pole_energy (mz kap : ℝ) :
    (-(kap * (1 - mz ^ 2))) - kap * mz ^ 2 = -kap := by
  ring

/-- For mx = κ(1 − mz²), the value my² = 1 − mz² − mx² given by normalization factorizes as (1 − mz²)[1 − κ²(1 − mz²)]. -/
theorem orbit_my_squared_factorization (mz kap : ℝ) :
    1 - mz ^ 2 - (kap * (1 - mz ^ 2)) ^ 2 = (1 - mz ^ 2) * (1 - kap ^ 2 * (1 - mz ^ 2)) := by
  ring

/-- For positive κ and θ, the parametrized orbit satisfies the equation of motion for mx, with d/dτ written as Dq·d/dθ: Dq·d(κ sin²θ)/dθ = −2κ·py·pz. -/
theorem parametrized_orbit_satisfies_mx_equation (th q Dq py pz : ℝ) (hth : 0 < th) (hq : 0 < q) (eDq : Dq = √(1 - q ^ 2 * (sin th) ^ 2))
    (epy : py = (-Dq) * sin th) (epz : pz = cos th) :
    Dq * deriv (fun th ↦ q * (sin th) ^ 2) th = (-2) * q * py * pz := by
  subst epz epy eDq
  have hder : HasDerivAt (fun th ↦ q * (sin th) ^ 2) _ th :=
    ((hasDerivAt_id' _).sin.fun_pow 2).const_mul q
  rw [hder.deriv]
  ring

/-- For positive κ and θ, the parametrized orbit satisfies the equation of motion for mz, with d/dτ written as Dq·d/dθ: Dq·d(cos θ)/dθ = py. -/
theorem parametrized_orbit_satisfies_mz_equation (th q Dq py : ℝ) (hth : 0 < th) (hq : 0 < q) (eDq : Dq = √(1 - q ^ 2 * (sin th) ^ 2))
    (epy : py = (-Dq) * sin th) :
    Dq * deriv (fun th ↦ cos th) th = py := by
  subst epy eDq
  have hder : HasDerivAt (fun th ↦ cos th) _ th :=
    (hasDerivAt_id' _).cos
  rw [hder.deriv]
  ring

/-- For τ > 0, the components mz = 1/cosh τ and my = −tanh τ/cosh τ of the orbit at |κ| = 1 satisfy dmz/dτ = my. -/
theorem critical_orbit_satisfies_mz_equation (tau sy : ℝ) (htau : 0 < tau) (esy : sy = (-tanh tau) / cosh tau) :
    deriv (fun tau ↦ 1 / cosh tau) tau = sy := by
  subst esy
  have hder : HasDerivAt (fun tau ↦ 1 / cosh tau) _ tau :=
    (hasDerivAt_const _ 1).fun_div (hasDerivAt_id' _).cosh (by positivity)
  rw [hder.deriv]
  simp only [Real.sinh_eq, Real.cosh_eq, Real.tanh_eq_sinh_div_cosh]
  field_simp
  ring

/-- At κ = 1 and mx = 1, the derivative of the rate dmy/dτ = −mz(1 − 2κ·mx) with respect to mz equals 1. -/
theorem my_rate_slope_at_critical_point_eq_one (mz : ℝ) :
    deriv (fun mz ↦ (-mz) * (1 - 2 * 1 * 1)) mz = 1 := by
  have hder : HasDerivAt (fun mz ↦ (-mz) * (1 - 2 * 1 * 1)) _ mz :=
    (hasDerivAt_id' _).fun_neg.mul_const (1 - 2 * 1 * 1)
  rw [hder.deriv]
  ring

/-- For κ > 0, the expression −mx − κ(1 − mx²) for the reduced energy at my = 0 takes the value −κ − 1/(4κ) at mx = 1/(2κ). -/
theorem energy_at_tilted_equilibrium (kb : ℝ) (hkb : 0 < kb) :
    (-(1 / (2 * kb))) - kb * (1 - (1 / (2 * kb)) ^ 2) = (-kb) - 1 / (4 * kb) := by
  field_simp
  ring

/-- For κ > 0, the reduced energy −1 of magnetization along the bias field, minus the value of −mx − κ(1 − mx²) at mx = 1/(2κ), equals (2κ − 1)²/(4κ). -/
theorem static_barrier_formula (kb : ℝ) (hkb : 0 < kb) :
    (-1) - ((-(1 / (2 * kb))) - kb * (1 - (1 / (2 * kb)) ^ 2)) = (2 * kb - 1) ^ 2 / (4 * kb) := by
  field_simp
  ring

/-- On the orbit from the tilted start, where mx = s + κ(c² − mz²) and c² = 1 − s², the value my² = 1 − mz² − mx² factorizes as (c² − mz²)[1 − 2κs − κ²(c² − mz²)]. -/
theorem tilted_orbit_my_squared_factorization (mz kap sv : ℝ) (hsv : 0 < sv) :
    1 - mz ^ 2 - (sv + kap * (1 - sv ^ 2 - mz ^ 2)) ^ 2 = (1 - sv ^ 2 - mz ^ 2) * (1 - 2 * kap * sv - kap ^ 2 * (1 - sv ^ 2 - mz ^ 2)) := by
  ring

/-- For the tilted start, the factor 1 − 2κs − κ²(c² − mz²) of my², taken at the equator mz = 0, equals [1 − κ(1 + s)][1 + κ(1 − s)]. -/
theorem tilted_orbit_equator_factorization (kap sv : ℝ) (hsv : 0 < sv) :
    1 - 2 * kap * sv - kap ^ 2 * (1 - sv ^ 2) = (1 - kap * (1 + sv)) * (1 + kap * (1 - sv)) := by
  ring

end UndampedPrecessionalSwitchingOfAMagnetic
